import Mathlib

/-!
# Retention time of a DRAM cell with a temperature-independent leakage path

A DRAM storage node loses a fixed voltage through two parallel leakage paths. One current is thermally activated, proportional to exp(−E_a/(kT)) with constant activation energy E_a; the other does not depend on temperature. The retention time is inversely proportional to the total current. q is the ratio of the constant to the activated current at the starting temperature T, and w = kT/E_a. The temperature rise that halves the retention time, divided by wT, is then log(2 + q)/(1 − w·log(2 + q)).

For two dies with identical cells at temperatures T_u < T_h, q is taken at T_u, and z = (E_a/k)(1/T_u − 1/T_h). With the cooler die's retention time held fixed, exp z·(1 + q)/(exp z + q) is the hotter die's retention time divided by its value at q = 0.
-/

open Real

namespace RetentionTimeOfADramCell

/-- At q = 0, the logarithm of the temperature rise that halves the retention time has the derivative 1/(2 ln 2 · (1 − w ln 2)) with respect to q, at fixed w. -/
theorem deriv_log_halving_step_at_zero_constant_leakage (w : ℝ) (hw : 0 < w) (hne : 1 - w * log (2 + 0) ≠ 0)
    (hne1 : 2 * log 2 * (1 - w * log 2) ≠ 0) :
    deriv (fun q ↦ log (log (2 + q) / (1 - w * log (2 + q)))) 0 = 1 / (2 * log 2 * (1 - w * log 2)) := by
  have hder : HasDerivAt (fun q ↦ log (log (2 + q) / (1 - w * log (2 + q)))) _ 0 :=
    ((((hasDerivAt_id' _).const_add 2).log (by positivity)).fun_div (((((hasDerivAt_id' _).const_add 2).log (by positivity)).const_mul w).const_sub 1) (by positivity)).log (by positivity)
  rw [hder.deriv]
  grind

/-- The hotter die's retention time, relative to its value without the constant leakage path, has the derivative 1 − exp(−z) with respect to q at q = 0. -/
theorem deriv_hot_die_relative_retention_at_zero_constant_leakage (z : ℝ) (hz : 0 < z) (hne : exp z + 0 ≠ 0) :
    deriv (fun q ↦ exp z * (1 + q) / (exp z + q)) 0 = 1 - exp (-z) := by
  have hder : HasDerivAt (fun q ↦ exp z * (1 + q) / (exp z + q)) _ 0 :=
    (((hasDerivAt_id' _).const_add 1).const_mul (exp z)).fun_div ((hasDerivAt_id' _).const_add (exp z)) (by positivity)
  rw [hder.deriv]
  simp only [Real.exp_add, Real.exp_sub, Real.exp_neg]
  field_simp
  ring

end RetentionTimeOfADramCell
